import Mathlib

/-!
# Parameter derivatives for a Gaussian fit to a 1s density in Fourier space

In atomic units, the 1s density ρ = (Z³/π)·exp(−2Zr) of a nonrelativistic hydrogen-like ion with a fixed point nucleus of charge Z is fitted by the normalised Gaussian g = (β/π)^(3/2)·exp(−βr²). With wave number k, define q = k/Z and b = β/Z². The Fourier transform of the residual ρ − g is taken as given: d = 16/(4 + q²)² − exp(−q²/(4b)). The symbol p stands for (q²/(4b))·exp(−q²/(4b)).

A fitting metric measures the residual by integrating d² with a Fourier weight. The attenuated metric has the kernel erfc(ωr₁₂)/r₁₂, where r₁₂ is the distance between two points and ω the attenuation parameter. Its weight is the Coulomb weight 4π/k² times the attenuation factor 1 − exp(−u), where u = q²/(4t²) and t = ω/Z. The derivatives below enter the sensitivities of the residual's squared norms to b and t.
-/

open Real

namespace ParameterDerivativesForAGaussianFit

/-- For q > 0 and b > 0, −b times the derivative of the residual's transform d with respect to the scaled Gaussian exponent b, at fixed q, equals p = (q²/(4b))·exp(−q²/(4b)). -/
theorem residual_transform_derivative_in_scaled_exponent (q b p : ℝ) (hq : 0 < q) (hb : 0 < b)
    (ep : p = q ^ 2 / (4 * b) * exp ((-q ^ 2) / (4 * b))) :
    (-b) * deriv (fun b ↦ 16 / (4 + q ^ 2) ^ 2 - exp ((-q ^ 2) / (4 * b))) b = p := by
  subst ep
  have hder : HasDerivAt (fun b ↦ 16 / (4 + q ^ 2) ^ 2 - exp ((-q ^ 2) / (4 * b))) _ b :=
    ((hasDerivAt_const _ (-q ^ 2)).fun_div ((hasDerivAt_id' _).const_mul 4) (by positivity)).exp.const_sub (16 / (4 + q ^ 2) ^ 2)
  rw [hder.deriv]
  field_simp
  ring

/-- For q > 0 and t > 0, −t times the derivative of the attenuation factor 1 − exp(−u) with respect to the scaled attenuation parameter t, at fixed q, equals 2u·exp(−u), where u = q²/(4t²). -/
theorem attenuation_factor_derivative_in_scaled_attenuation_parameter (q t u : ℝ) (hq : 0 < q) (ht : 0 < t) (eu : u = q ^ 2 / (4 * t ^ 2)) :
    (-t) * deriv (fun t ↦ 1 - exp (-(q ^ 2 / (4 * t ^ 2)))) t = 2 * u * exp (-u) := by
  subst eu
  have hder : HasDerivAt (fun t ↦ 1 - exp (-(q ^ 2 / (4 * t ^ 2)))) _ t :=
    ((hasDerivAt_const _ (q ^ 2)).fun_div (((hasDerivAt_id' _).fun_pow 2).const_mul 4) (by positivity)).fun_neg.exp.const_sub 1
  rw [hder.deriv]
  field_simp
  ring

end ParameterDerivativesForAGaussianFit
